import Mathlib

/-!
# Misfit strain relief in a film by edge-dislocation arrays: harmonic energy, free surface and strain scale

A film of thickness hs with a free surface lies on a semi-infinite substrate. Both are linearly elastic and isotropic, with shear modulus Gs and Poisson ratio nus. Two orthogonal interface arrays of edge dislocations, with spacing ps and Burgers vector length bs, relieve the strain ds = bs/ps. One array's slip is a sawtooth in x, whose harmonic n has wavenumber ks = 2πn/ps and amplitude s = bs/(πn). In an unbounded solid its shear stress amplitude is τ = Gs·ks·s/[2(1 − nus)]. The energy coefficient is Ks = Gs·bs²/[4π(1 − nus)], and the strain scale is lams = bs/[8π(1 + nus)hs].

At height Y above the interface, a harmonic's Airy stress function in the film is proportional to F(Y)·cos(ks·x), where F(Y) = Y·exp(−ks·Y) + [(1 − 2ks·hs)(hs − Y) − hs]·exp(ks·Y − 2ks·hs). The first term is the unbounded-solid profile; the second is the free-surface correction.
-/

open Real

namespace MisfitStrainReliefInAFilm

/-- The energy per unit line length ps·τ·s/4 of harmonic n in an unbounded solid equals Ks/n. -/
theorem harmonic_energy_eq_coefficient_div_n (Gs bs ps nus n Ks : ℝ) (hGs : 0 < Gs) (hbs : 0 < bs) (hps : 0 < ps) (hnus : 0 < nus)
    (hn : 0 < n) (hne : 4 * π * (1 - nus) ≠ 0) (hne1 : 2 * (1 - nus) ≠ 0)
    (eKs : Ks = Gs * bs ^ 2 / (4 * π * (1 - nus))) :
    ps * (Gs * (2 * π * n / ps) / (2 * (1 - nus))) * (bs / (π * n)) ^ 2 / 4 = Ks / n := by
  subst eKs
  field_simp

/-- The Airy profile F, to which the normal traction is proportional, vanishes at the free surface Y = hs. This is written as 1 + F(hs) = 1. -/
theorem airy_profile_vanishes_at_surface (hs ks : ℝ) (hhs : 0 < hs) (hks : 0 < ks) :
    1 + (hs * exp ((-ks) * hs) + ((1 - 2 * ks * hs) * (hs - hs) - hs) * exp (ks * hs - 2 * ks * hs)) = 1 := by
  ring

/-- The derivative dF/dY, to which the shear traction is proportional, vanishes at the free surface Y = hs. This is written as 1 + F′(hs) = 1. -/
theorem airy_profile_slope_vanishes_at_surface (hs ks : ℝ) (hhs : 0 < hs) (hks : 0 < ks) :
    1 + deriv (fun Y ↦ Y * exp ((-ks) * Y) + ((1 - 2 * ks * hs) * (hs - Y) - hs) * exp (ks * Y - 2 * ks * hs)) hs = 1 := by
  have hder : HasDerivAt (fun Y ↦ Y * exp ((-ks) * Y) + ((1 - 2 * ks * hs) * (hs - Y) - hs) * exp (ks * Y - 2 * ks * hs)) _ hs :=
    ((hasDerivAt_id' _).fun_mul ((hasDerivAt_id' _).const_mul (-ks)).exp).fun_add (((((hasDerivAt_id' _).const_sub hs).const_mul (1 - 2 * ks * hs)).sub_const hs).fun_mul (((hasDerivAt_id' _).const_mul ks).sub_const (2 * ks * hs)).exp)
  rw [hder.deriv]
  ring

/-- At the interface Y = 0, the derivative dF/dY, to which the interface shear stress is proportional, equals 1 − (1 − 2u + 2u²)·exp(−2u), with u = ks·hs. -/
theorem airy_profile_slope_at_interface (hs ks : ℝ) (hhs : 0 < hs) (hks : 0 < ks) :
    deriv (fun Y ↦ Y * exp ((-ks) * Y) + ((1 - 2 * ks * hs) * (hs - Y) - hs) * exp (ks * Y - 2 * ks * hs)) 0 = 1 - (1 - 2 * ks * hs + 2 * (ks * hs) ^ 2) * exp ((-2) * ks * hs) := by
  have hder : HasDerivAt (fun Y ↦ Y * exp ((-ks) * Y) + ((1 - 2 * ks * hs) * (hs - Y) - hs) * exp (ks * Y - 2 * ks * hs)) _ 0 :=
    ((hasDerivAt_id' _).fun_mul ((hasDerivAt_id' _).const_mul (-ks)).exp).fun_add (((((hasDerivAt_id' _).const_sub hs).const_mul (1 - 2 * ks * hs)).sub_const hs).fun_mul (((hasDerivAt_id' _).const_mul ks).sub_const (2 * ks * hs)).exp)
  rw [hder.deriv]
  simp
  ring

/-- The strain scale lams times the reduced thickness 4π·hs·ds/bs equals ds/[2(1 + nus)]. -/
theorem strain_scale_mul_reduced_thickness (bs hs ds nus lams : ℝ) (hbs : 0 < bs) (hhs : 0 < hs) (hds : 0 < ds) (hnus : 0 < nus)
    (elams : lams = bs / (8 * π * (1 + nus) * hs)) :
    lams * 4 * π * hs * ds / bs = ds / (2 * (1 + nus)) := by
  subst elams
  field_simp
  ring

/-- At fixed bs and hs, the strain scale at Poisson ratio 1/2 is two thirds of its value at Poisson ratio 0. -/
theorem strain_scale_at_poisson_half_eq_two_thirds_of_poisson_zero (bs hs : ℝ) (hbs : 0 < bs) (hhs : 0 < hs) (hne : 8 * π * (1 + 0) * hs ≠ 0) :
    bs / (8 * π * (1 + 1 / 2) * hs) = 2 / 3 * (bs / (8 * π * (1 + 0) * hs)) := by
  ring

end MisfitStrainReliefInAFilm
